import Mathlib

/-!
# Copper capture by oxide precipitates in a cooling silicon wafer

A silicon wafer is cooled at a constant rate from the starting temperature Tt. Its oxide precipitates are modelled as dilute, fixed, perfectly absorbing spherical sinks for dissolved copper, with effective radius a. At distance rho from a sink's centre, the quasi-steady copper concentration is taken to be cm0·(1 − a/rho), where cm0 is the mean concentration. Dd is the copper diffusivity; at temperature T it is proportional to exp(−Ee/(kk·T)), with activation energy Ee and Boltzmann constant kk.

The fraction of copper captured during cooling depends on the integral of the diffusivity over temperature. This integral is rewritten in the dimensionless variable s = Ee/(kk·T) − Ee/(kk·Tt), so that T = Ee/(kk·(s + Ee/(kk·Tt))). All variables in the theorems are positive.
-/

open Real

namespace CopperCaptureByOxidePrecipitatesIn

/-- For the concentration profile cm0·(1 − a/rho), the inward diffusive flow through a sphere of radius rho, that is its area 4π·rho² times Dd times the radial concentration gradient, equals 4π·a·Dd·cm0, independent of rho. -/
theorem inward_diffusive_flow_to_spherical_sink (rho a Dd cm0 : ℝ) (hrho : 0 < rho) (ha : 0 < a) (hDd : 0 < Dd) (hcm0 : 0 < cm0) :
    4 * π * rho ^ 2 * Dd * deriv (fun rho ↦ cm0 * (1 - a / rho)) rho = 4 * π * a * Dd * cm0 := by
  have hder : HasDerivAt (fun rho ↦ cm0 * (1 - a / rho)) _ rho :=
    (((hasDerivAt_const _ a).fun_div (hasDerivAt_id' _) (by positivity)).const_sub 1).const_mul cm0
  rw [hder.deriv]
  field_simp
  ring

/-- For the temperature T(s) = Ee/(kk·(s + Ee/(kk·Tt))), the negative derivative −dT/ds equals kk·Tt²/Ee divided by (1 + s·kk·Tt/Ee)². -/
theorem jacobian_of_temperature_substitution (s Tt Ee kk : ℝ) (hs : 0 < s) (hTt : 0 < Tt) (hEe : 0 < Ee) (hkk : 0 < kk) :
    -deriv (fun s ↦ Ee / (kk * (s + Ee / (kk * Tt)))) s = kk * Tt ^ 2 / Ee / (1 + s * kk * Tt / Ee) ^ 2 := by
  have hder : HasDerivAt (fun s ↦ Ee / (kk * (s + Ee / (kk * Tt)))) _ s :=
    (hasDerivAt_const _ Ee).fun_div (((hasDerivAt_id' _).add_const (Ee / (kk * Tt))).const_mul kk) (by positivity)
  rw [hder.deriv]
  field_simp
  ring

end CopperCaptureByOxidePrecipitatesIn
